import Mathlib

/-!
# Bloch equation for three spin-polarised electrons on a square of four quantum dots

Three non-interacting spin-polarised electrons occupy four dots, numbered 0 to 3 around a square, with zero orbital energy and hopping element −J along each edge. The variable x = τJ > 0 is imaginary time τ multiplied by J. Hops that avoid double occupancy connect R₀ = (0,1,2), which lists the electrons' dots, to a ring of twelve configurations: R₀, R₁ = (0,1,3), R₂ = (0,2,3), R₃ = (1,2,3), …, R₁₁ = (3,1,2). The fermionic density matrix fₙ between Rₙ and R₀ is a determinant of one-electron propagators. With ch = cosh x and sh = sinh x, its values, taken as given, are g0 = ch² = f₀, g1 = ch·sh = f₁ = f₃ and g2 = sh² = f₂, with fₙ₊₄ = fₙ. The theorems check that these expressions satisfy the Bloch equation on the ring, dfₙ/dx = fₙ₋₁ + fₙ₊₁ (indices modulo 12), for n = 0, 1, 2.
-/

open Real

namespace BlochEquationForThreeSpinPolarised

/-- The derivative of f₀ = cosh² x with respect to x is 2·g1, the sum of the density matrix values at the neighbouring configurations R₁₁ and R₁. -/
theorem bloch_equation_at_reference_configuration (x ch sh g1 : ℝ) (hx : 0 < x) (ech : ch = cosh x) (esh : sh = sinh x)
    (eg1 : g1 = ch * sh) :
    deriv (fun x ↦ (cosh x) ^ 2) x = 2 * g1 := by
  subst eg1 esh ech
  have hder : HasDerivAt (fun x ↦ (cosh x) ^ 2) _ x :=
    (hasDerivAt_id' _).cosh.fun_pow 2
  rw [hder.deriv]
  ring

/-- The derivative of f₁ = cosh x · sinh x with respect to x is g0 + g2, the sum of the density matrix values at the neighbouring configurations R₀ and R₂. -/
theorem bloch_equation_one_hop_from_reference (x ch g0 sh g2 : ℝ) (hx : 0 < x) (ech : ch = cosh x) (eg0 : g0 = ch ^ 2)
    (esh : sh = sinh x) (eg2 : g2 = sh ^ 2) :
    deriv (fun x ↦ cosh x * sinh x) x = g0 + g2 := by
  subst eg2 esh eg0 ech
  have hder : HasDerivAt (fun x ↦ cosh x * sinh x) _ x :=
    (hasDerivAt_id' _).cosh.fun_mul (hasDerivAt_id' _).sinh
  rw [hder.deriv]
  ring

/-- The derivative of f₂ = sinh² x with respect to x is 2·g1, the sum of the density matrix values at the neighbouring configurations R₁ and R₃. -/
theorem bloch_equation_two_hops_from_reference (x ch sh g1 : ℝ) (hx : 0 < x) (ech : ch = cosh x) (esh : sh = sinh x)
    (eg1 : g1 = ch * sh) :
    deriv (fun x ↦ (sinh x) ^ 2) x = 2 * g1 := by
  subst eg1 esh ech
  have hder : HasDerivAt (fun x ↦ (sinh x) ^ 2) _ x :=
    (hasDerivAt_id' _).sinh.fun_pow 2
  rw [hder.deriv]
  ring

end BlochEquationForThreeSpinPolarised
